import Mathlib

/-!
# Constrained screening in a four-orbital model of a carbon dimer in hexagonal boron nitride

Two carbon orbitals form the active space; a filled and an empty host orbital form the environment. The random-phase approximation closes in two channels, the dimer's charge imbalance and the host transition. The bare interaction is v = [[us, gs], [gs, ks]]: us is half the on-site minus intersite repulsion, (U − V)/2; gs couples the channels; ks is the host transition's self-interaction. The independent-particle polarisation at a given frequency is P = diag(pa, pr), for the active and host transitions respectively. The screened interaction is (1 − vP)⁻¹v; the constrained interaction omits pa.

Assuming linear, instantaneous host polarisation, the dimer Hamiltonian gains −½λ(na − nb − xs)². Here λ is the static reduction of us by the host, na and nb are the carbon site occupations, treated as real numbers, and xs is the mean of na − nb in the Hartree–Fock reference.
-/

open Real

namespace ConstrainedScreeningInAFourOrbital

/-- For positive us, gs, ks, pa, pr and nonzero denominators, the expression for the fully screened interaction in the charge-imbalance channel equals u_R/(1 − pa·u_R). Here u_R = us + gs²·pr/(1 − ks·pr) is the constrained interaction, screened by the host transition alone. -/
theorem one_step_screening_eq_two_step_screening (us gs ks pa pr : ℝ) (hus : 0 < us) (hgs : 0 < gs) (hks : 0 < ks) (hpa : 0 < pa)
    (hpr : 0 < pr) (hne : (1 - us * pa) * (1 - ks * pr) - gs ^ 2 * pa * pr ≠ 0)
    (hne1 : 1 - pa * (us + gs ^ 2 * pr / (1 - ks * pr)) ≠ 0) (hne2 : 1 - ks * pr ≠ 0) :
    (us * (1 - ks * pr) + gs ^ 2 * pr) / ((1 - us * pa) * (1 - ks * pr) - gs ^ 2 * pa * pr) = (us + gs ^ 2 * pr / (1 - ks * pr)) / (1 - pa * (us + gs ^ 2 * pr / (1 - ks * pr))) := by
  field_simp
  ring

/-- The host polarisation term per unit λ, −½(na − nb − xs)², splits into the on-site pair term −½[na(na − 1) + nb(nb − 1)], the intersite term na·nb, the one-body terms xs(na − nb) − ½(na + nb), and the constant −½xs². -/
theorem host_polarisation_term_expansion_in_site_occupations (na nb xs : ℝ) :
    (-(na - nb - xs) ^ 2) / 2 = (-(na ^ 2 - na + nb ^ 2 - nb)) / 2 + na * nb + xs * (na - nb) - (na + nb) / 2 - xs ^ 2 / 2 := by
  ring

end ConstrainedScreeningInAFourOrbital
